import Mathlib

/-!
# Flory exponents of a chain with pair or three-body repulsion

A chain of N steps of length b in dd dimensions has the end-to-end distance r. Without repulsion, its free energy in units of kT is dd·r²/(2L²) − dd·log r up to a constant, where L = N^(1/2)·b is the root-mean-square end-to-end distance of the ideal walk. The logarithm comes from taking the most probable size on the scale of log r.

Repulsion swells the chain to the size R = αL, and the exponent ν is defined by R ∝ N^ν for large N. In the mean-field model, α grows as N^((4 − dd)/(2(dd + 2))) for pair repulsion below four dimensions, and as N^((3 − dd)/(2(dd + 1))) for three-body repulsion alone below three dimensions. These growth laws are premises here.
-/

open Real

namespace FloryExponentsOfAChainWith

/-- The derivative of the ideal chain's free energy with respect to the end-to-end distance r is zero at r = L, the root-mean-square end-to-end distance. -/
theorem ideal_chain_free_energy_stationary_at_rms_size (L dd : ℝ) (hL : 0 < L) (hdd : 0 < dd) :
    deriv (fun r ↦ dd * r ^ 2 / (2 * L ^ 2) - dd * log r) L = 0 := by
  have hder : HasDerivAt (fun r ↦ dd * r ^ 2 / (2 * L ^ 2) - dd * log r) _ L :=
    ((((hasDerivAt_id' _).fun_pow 2).const_mul dd).div_const (2 * L ^ 2)).fun_sub (((hasDerivAt_id' _).log (by positivity)).const_mul dd)
  rw [hder.deriv]
  field_simp
  ring

/-- The ideal exponent 1/2 and the swelling exponent (4 − dd)/(2(dd + 2)) for pair repulsion add up to the Flory exponent 3/(dd + 2). -/
theorem flory_exponent_pair_repulsion (dd : ℝ) (hdd : 0 < dd) :
    1 / 2 + (4 - dd) / (2 * (dd + 2)) = 3 / (dd + 2) := by
  field_simp
  ring

/-- The ideal exponent 1/2 and the swelling exponent (3 − dd)/(2(dd + 1)) for three-body repulsion add up to 2/(dd + 1). -/
theorem flory_exponent_three_body_repulsion (dd : ℝ) (hdd : 0 < dd) :
    1 / 2 + (3 - dd) / (2 * (dd + 1)) = 2 / (dd + 1) := by
  field_simp
  ring

end FloryExponentsOfAChainWith
